import Mathlib

/-!
# Flash temperature of a pad summit sliding on a silicon wafer

A spherical pad summit of radius Rr slides at speed vv over a silicon wafer, forming an elastic Hertz contact with overlap w, contact modulus Ee, radius a = √(Rr·w) and central pressure p₀ = 2·Ee·a/(π·Rr). With friction coefficient mm1, the central heat flux is q0 = mm1·vv·p₀. All frictional heat enters pad and wafer, which conduct as half-spaces insulated outside the contact; k is the sum of their thermal conductivities, and kk is the wafer's thermal diffusivity.

Three expressions are taken as given: the Hertz force (2π/3)·p₀·a², the steady peak temperature rise π·q0·a/(4·k) in the slow-sliding limit, and the upper bound vv·q0·a²/(6·k·kk) on how much motion lowers the wafer's central rise when the flux entering the wafer is held fixed. The theorems are algebraic identities for these expressions, with all variables positive.
-/

open Real

namespace FlashTemperatureOfAPadSummit

/-- With a = √(Rr·w) and p₀ = 2·Ee·a/(π·Rr), the Hertz force (2π/3)·p₀·a² equals (4/3)·Ee·w·√(Rr·w). -/
theorem hertz_force_in_terms_of_overlap (w Rr Ee : ℝ) (hw : 0 < w) (hRr : 0 < Rr) (hEe : 0 < Ee) :
    2 * π / 3 * (2 * Ee * √(Rr * w) / (π * Rr)) * Rr * w = 4 / 3 * Ee * w * √(Rr * w) := by
  field_simp
  ring

/-- With the Hertz values of p₀ and a inserted, the peak rise π·mm1·vv·p₀·a/(4·k) equals mm1·vv·Ee·w/(2·k), which is linear in the overlap and does not contain the summit radius. -/
theorem peak_flash_rise_in_terms_of_overlap (k w Rr Ee mm1 vv : ℝ) (hk : 0 < k) (hw : 0 < w) (hRr : 0 < Rr) (hEe : 0 < Ee)
    (hmm1 : 0 < mm1) (hvv : 0 < vv) :
    π * mm1 * vv * (2 * Ee * √(Rr * w) / (π * Rr)) * √(Rr * w) / (4 * k) = mm1 * vv * Ee * w / (2 * k) := by
  field_simp
  rw [Real.sq_sqrt (by positivity)]
  ring

/-- The bound vv·q0·a²/(6·k·kk) on the cooling by motion, divided by the slow-sliding peak rise π·q0·a/(4·k), equals 4/(3π) times the Péclet number vv·a/(2·kk). -/
theorem cooling_bound_over_peak_rise_in_terms_of_peclet (a q0 k vv kk : ℝ) (ha : 0 < a) (hq0 : 0 < q0) (hk : 0 < k) (hvv : 0 < vv) (hkk : 0 < kk) :
    vv * q0 * a ^ 2 / (6 * k * kk) / (π * q0 * a / (4 * k)) = 4 / (3 * π) * vv * a / (2 * kk) := by
  field_simp
  ring

end FlashTemperatureOfAPadSummit
